import Mathlib

/-!
# Average short critical area of two parallel wires: a two-size defect model

Two parallel wires face each other over a length ell. Defects are conducting discs with uniformly distributed centres; their diameter x has density a²/x³ above the reference diameter a, and smaller defects are harmless. Neglecting end effects, the critical area (the area of centre positions for which a disc shorts the wires) at wire spacing k ≥ a is ell·(x − k) for x > k and zero otherwise. Its average over this continuous distribution is ell·a²/(2k).

A two-size model is matched at a spacing g ≥ a: a fraction a²/(2g²) of the defects has diameter 2g, the mean diameter of those larger than g, and the rest are harmless. For a ≤ k ≤ 2g its average critical area is a²/(2g²)·ell·(2g − k). The theorems take these two expressions as given and compare them, for positive a, g, k and ell.
-/

open Real

namespace AverageShortCriticalAreaOfTwo

/-- At the matched spacing g, the bridging fraction a²/(2g²) times the critical area ell·(2g − g) of a disc of diameter 2g equals the continuous average ell·a²/(2g). -/
theorem two_size_area_eq_continuous_average_at_matched_spacing (a g ell : ℝ) (ha : 0 < a) (hg : 0 < g) (hell : 0 < ell) :
    a ^ 2 / (2 * g ^ 2) * ell * (2 * g - g) = ell * a ^ 2 / (2 * g) := by
  field_simp
  ring

/-- The derivative of the continuous average ell·a²/(2k) with respect to the spacing k, taken at k = g, equals the slope in k of the two-size model's linear expression a²/(2g²)·ell·(2g − k), taken at any positive k with g held fixed. -/
theorem two_size_slope_eq_continuous_slope_at_matched_spacing (a g k ell : ℝ) (ha : 0 < a) (hg : 0 < g) (hk : 0 < k) (hell : 0 < ell) :
    deriv (fun k ↦ ell * a ^ 2 / (2 * k)) g = deriv (fun k ↦ a ^ 2 / (2 * g ^ 2) * ell * (2 * g - k)) k := by
  have hder1 : HasDerivAt (fun k ↦ ell * a ^ 2 / (2 * k)) _ g :=
    (hasDerivAt_const _ (ell * a ^ 2)).fun_div ((hasDerivAt_id' _).const_mul 2) (by positivity)
  have hder2 : HasDerivAt (fun k ↦ a ^ 2 / (2 * g ^ 2) * ell * (2 * g - k)) _ k :=
    ((hasDerivAt_id' _).const_sub (2 * g)).const_mul (a ^ 2 / (2 * g ^ 2) * ell)
  rw [hder1.deriv, hder2.deriv]
  ring

end AverageShortCriticalAreaOfTwo
